import Mathlib

/-!
# Splitting of two coupled bond stretches and the factor 1/2 between eigenvalue and wavenumber shifts

Two atoms Y are bound to an atom X at angle φ. For small displacements and a harmonic potential in the two stretches alone (force constant f_r, interaction constant f_rr), the squared angular frequencies λ are the eigenvalues of GF, the kinetic matrix times the force-constant matrix. For equivalent bonds λ = λ₀(1±a)(1±b), with upper signs for the symmetric stretch. Here λ₀ = f_r(μ_X+μ_Y), μ denotes inverse mass, a = f_rr/f_r is the potential coupling and b = μ_X·cosφ/(μ_X+μ_Y) the kinetic coupling. Wavenumbers are proportional to √λ, and ν₀ corresponds to λ₀. The symbol eps is the mass ratio m_Y/m_X; t is either λ or a factor scaling both couplings. For unequal bonds, Gm and fs are the mean diagonal elements of G and F, and gg and hh their relative asymmetries: G₁₁,G₂₂ = Gm(1±gg), F₁₁,F₂₂ = fs(1±hh), G₁₂ = b·Gm, F₁₂ = a·fs.
-/

open Real

namespace SplittingOfTwoCoupledBondStretches

/-- For a linear Y–X–Y unit with a = 0 and b = −eps/(1+eps), where eps > 0, the ratio (1−b)/(1+b) of the antisymmetric to the symmetric eigenvalue equals 1 + 2·eps. -/
theorem linear_unit_eigenvalue_ratio (eps : ℝ) (heps : 0 < eps) (hne : 1 - eps / (1 + eps) ≠ 0) :
    (1 + eps / (1 + eps)) / (1 - eps / (1 + eps)) = 1 + 2 * eps := by
  field_simp
  ring

/-- For positive couplings a and b, the symmetric eigenvalue minus the antisymmetric one is exactly 2(a+b), in units of λ₀. -/
theorem eigenvalue_difference_eq_twice_coupling_sum (a b : ℝ) (ha : 0 < a) (hb : 0 < b) :
    (1 + a) * (1 + b) - (1 - a) * (1 - b) = 2 * (a + b) := by
  ring

/-- For positive a and b, lines wrongly placed at ν₀(1 ± (a+b)), with the first-order relative shift of the eigenvalue taken as that of the wavenumber, have squares that differ by 4(a+b), in units of ν₀². -/
theorem wrong_lines_squared_difference_eq_four_times_coupling_sum (a b : ℝ) (ha : 0 < a) (hb : 0 < b) :
    (1 + (a + b)) ^ 2 - (1 - (a + b)) ^ 2 = 4 * (a + b) := by
  ring

/-- For a positive eigenvalue t, the logarithmic derivative of the angular frequency √t with respect to the eigenvalue, t·d(ln √t)/dt, equals 1/2. -/
theorem log_derivative_of_frequency_in_eigenvalue_eq_half (t : ℝ) (ht : 0 < t) :
    t * deriv (fun t ↦ log (√t)) t = 1 / 2 := by
  have hder : HasDerivAt (fun t ↦ log (√t)) _ t :=
    ((hasDerivAt_id' _).sqrt (by positivity)).log (by positivity)
  rw [hder.deriv]
  grind

/-- With positive couplings a and b both scaled by t, the symmetric-stretch wavenumber in units of ν₀, √((1+t·a)(1+t·b)), has derivative (a+b)/2 with respect to t at t = 0. -/
theorem symmetric_stretch_first_order_shift_eq_half_coupling_sum (a b : ℝ) (ha : 0 < a) (hb : 0 < b) :
    deriv (fun t ↦ √((1 + t * a) * (1 + t * b))) 0 = (a + b) / 2 := by
  have hder : HasDerivAt (fun t ↦ √((1 + t * a) * (1 + t * b))) _ 0 :=
    ((((hasDerivAt_id' _).mul_const a).const_add 1).fun_mul (((hasDerivAt_id' _).mul_const b).const_add 1)).sqrt (by positivity)
  rw [hder.deriv]
  norm_num

/-- For unequal bonds with all six parameters positive, the element (GF)₁₂ = G₁₁F₁₂ + G₁₂F₂₂ equals Gm·fs·(a + b + a·gg − b·hh). -/
theorem unequal_bonds_upper_off_diagonal_element (a b fs gg hh Gm : ℝ) (ha : 0 < a) (hb : 0 < b) (hfs : 0 < fs) (hgg : 0 < gg)
    (hhh : 0 < hh) (hGm : 0 < Gm) :
    Gm * (1 + gg) * (a * fs) + b * Gm * (fs * (1 - hh)) = Gm * fs * (a + b + a * gg - b * hh) := by
  ring

/-- For unequal bonds with all six parameters positive, the element (GF)₂₁ = G₁₂F₁₁ + G₂₂F₁₂ equals Gm·fs·(a + b − a·gg + b·hh). -/
theorem unequal_bonds_lower_off_diagonal_element (a b fs gg hh Gm : ℝ) (ha : 0 < a) (hb : 0 < b) (hfs : 0 < fs) (hgg : 0 < gg)
    (hhh : 0 < hh) (hGm : 0 < Gm) :
    b * Gm * (fs * (1 + hh)) + Gm * (1 - gg) * (a * fs) = Gm * fs * (a + b - a * gg + b * hh) := by
  ring

end SplittingOfTwoCoupledBondStretches
